import Mathlib

/-!
# Activation energies from the threshold shift of a stressed transistor

In a stressed p-channel transistor, Si–H bonds break and heal in balance at the oxide interface. The threshold shift grows with time t as t^n1·exp(−e1/kT). Here n1 is the time exponent, e1 the activation energy at fixed time, and sn1 and se1 their uncorrelated standard errors. The time to a fixed shift has activation energy Q = e1/n1.

In the H₂ model, released hydrogen equilibrates at the interface, [H₂] = K₂[H]², and diffuses into the oxide as H₂. The bond-breaking rate constant, the healing rate constant, K₂ and the H₂ diffusivity each vary as exp(−energy/kT), with energies Ef, Er, EK and ED respectively. This model's activation energy at fixed time, E = 2(Ef − Er)/3 + EK/3 + ED/6, is taken as given. All variables in the theorems are assumed positive.
-/

open Real

namespace ActivationEnergiesFromTheThresholdShift

/-- For Q = e1/n1, the first-order variance (∂Q/∂e1 · se1)² + (∂Q/∂n1 · sn1)² equals Q² times the sum of the squared relative errors, (se1/e1)² + (sn1/n1)². -/
theorem relative_errors_of_energy_over_exponent_add_in_quadrature (e1 n1 se1 sn1 : ℝ) (he1 : 0 < e1) (hn1 : 0 < n1) (hse1 : 0 < se1) (hsn1 : 0 < sn1) :
    (deriv (fun e1 ↦ e1 / n1) e1 * se1) ^ 2 + (deriv (fun n1 ↦ e1 / n1) n1 * sn1) ^ 2 = (e1 / n1) ^ 2 * ((se1 / e1) ^ 2 + (sn1 / n1) ^ 2) := by
  have hder1 : HasDerivAt (fun e1 ↦ e1 / n1) _ e1 :=
    (hasDerivAt_id' _).div_const n1
  have hder2 : HasDerivAt (fun n1 ↦ e1 / n1) _ n1 :=
    (hasDerivAt_const _ e1).fun_div (hasDerivAt_id' _) (by positivity)
  rw [hder1.deriv, hder2.deriv]
  field_simp
  ring

/-- In the H₂ model, three times the fixed-time activation energy E minus half the H₂ diffusion energy ED equals 2(Ef − Er) + EK, the energy of the reaction 2 Si–H → 2 Si• + H₂. -/
theorem reaction_energy_eq_three_activation_energy_sub_half_diffusion_energy (Ef Er EK ED : ℝ) (hEf : 0 < Ef) (hEr : 0 < Er) (hEK : 0 < EK) (hED : 0 < ED) :
    3 * (2 * (Ef - Er) / 3 + EK / 3 + ED / 6) - ED / 2 = 2 * (Ef - Er) + EK := by
  ring

end ActivationEnergiesFromTheThresholdShift
